import Mathlib

/-!
# Circuit balance of a ferroelectric capacitor charged through a resistor

A source drives a ferroelectric capacitor through a resistor R. The supplied current Ic equals Cs·dV/dt + Js, where V is the capacitor voltage, Cs the constant background capacitance and Js the switching current (area times rate of change of polarisation). The film does not leak. dC is a capacitance moved from the polarisation to the background.

In the other two theorems the source voltage is v0, constant from time t = 0, when V = 0.

For a switching current G·V, the voltage is Vlin, with g = R·G and x = t/(R·Cs).

For regions that nucleate and then reverse, both at the voltage-independent rate 1/τ, the voltage is Vm and x = t/τ. The switching current is (Q/τ)·x·exp(−x), with Q the total switching charge. Here b = τ/(R·Cs) − 1, KQ = Q/Cs, and Jx is the factor multiplying −KQ in Vm.
-/

open Real

namespace CircuitBalanceOfAFerroelectricCapacitor

/-- When a capacitance dC is moved from the polarisation to the background, the excess of switching current over supplied current is multiplied by (Cs + dC)/Cs. -/
theorem switching_current_excess_rescales_with_background_capacitance (Cs dC Ic Js : ℝ) (hCs : 0 < Cs) (hdC : 0 < dC) (hIc : 0 < Ic) (hJs : 0 < Js) :
    Js - dC * (Ic - Js) / Cs - Ic = (Cs + dC) / Cs * (Js - Ic) := by
  field_simp
  ring

/-- The voltage Vlin, an exponential approach to v0/(1 + g), satisfies the circuit balance for a switching current proportional to the voltage: its derivative with respect to x is v0 − Vlin − g·Vlin. -/
theorem linear_switching_voltage_satisfies_circuit_balance (x v0 g Vlin : ℝ) (hx : 0 < x) (hv0 : 0 < v0) (hg : 0 < g)
    (eVlin : Vlin = v0 / (1 + g) * (1 - exp ((-(1 + g)) * x))) :
    deriv (fun x ↦ v0 / (1 + g) * (1 - exp ((-(1 + g)) * x))) x = v0 - Vlin - g * Vlin := by
  subst eVlin
  have hder : HasDerivAt (fun x ↦ v0 / (1 + g) * (1 - exp ((-(1 + g)) * x))) _ x :=
    (((hasDerivAt_id' _).const_mul (-(1 + g))).exp.const_sub 1).const_mul (v0 / (1 + g))
  rw [hder.deriv]
  field_simp
  ring

/-- The voltage Vm satisfies the circuit balance for regions that nucleate and then reverse: its derivative with respect to x is (1 + b)·(v0 − Vm) − KQ·x·exp(−x). -/
theorem nucleation_reversal_voltage_satisfies_circuit_balance (x b KQ v0 Jx Vm : ℝ) (hx : 0 < x) (hb : 0 < b) (hKQ : 0 < KQ) (hv0 : 0 < v0)
    (eJx : Jx = ((b * x - 1) * exp (-x) + exp ((-(1 + b)) * x)) / b ^ 2)
    (eVm : Vm = v0 * (1 - exp ((-(1 + b)) * x)) - KQ * Jx) :
    deriv (fun x ↦ v0 * (1 - exp ((-(1 + b)) * x)) - KQ * (((b * x - 1) * exp (-x) + exp ((-(1 + b)) * x)) / b ^ 2)) x = (1 + b) * (v0 - Vm) - KQ * x * exp (-x) := by
  subst eVm eJx
  have hder : HasDerivAt (fun x ↦ v0 * (1 - exp ((-(1 + b)) * x)) - KQ * (((b * x - 1) * exp (-x) + exp ((-(1 + b)) * x)) / b ^ 2)) _ x :=
    ((((hasDerivAt_id' _).const_mul (-(1 + b))).exp.const_sub 1).const_mul v0).fun_sub (((((((hasDerivAt_id' _).const_mul b).sub_const 1).fun_mul (hasDerivAt_id' _).fun_neg.exp).fun_add ((hasDerivAt_id' _).const_mul (-(1 + b))).exp).div_const (b ^ 2)).const_mul KQ)
  rw [hder.deriv]
  field_simp
  ring

end CircuitBalanceOfAFerroelectricCapacitor
